import Mathlib

/-!
# Micropotential of discrete adsorbed ions and the Esin–Markov slope

Ions of charge q lie in a plane at distance p from a metal. A second plane lies a distance g beyond them; it is a conductor or, in the third theorem, a rigid uniform countercharge. The permittivity is ε. The mean charge densities of the metal and the ion plane, divided by ε, are s and z, both taken positive. The micropotential is the potential at an ion's site without the ion's own contribution; the other ions are assumed to add nothing directly.

In the last theorem, t is the occupied fraction of sites and v·t is the ions' part of the potential drop from metal to second plane, times q/(k_BT). There g is no length but the ratio of the micropotential's shift to the drop's shift at fixed metal charge. The logarithm of the ions' activity in solution is taken as log(t/(1 − t)) + g·v·t plus a constant.
-/

open Real

namespace MicropotentialOfDiscreteAdsorbedIonsAnd

/-- The capacitance between an ion site and the metal, divided by the sum of the site's capacitances to both planes, is g/(p + g). Each capacitance is inversely proportional to the distance it spans. -/
theorem metal_share_of_site_capacitance (p g : ℝ) (hp : 0 < p) (hg : 0 < g) :
    1 / p / (1 / p + 1 / g) = g / (p + g) := by
  field_simp
  ring

/-- Between two conductors, the micropotential relative to the second plane is the fraction g/(p + g) of the potential drop from metal to second plane. Written with the charge densities, it is s·g plus z·g multiplied by that same fraction. -/
theorem micropotential_at_given_metal_charge (p g s z : ℝ) (hp : 0 < p) (hg : 0 < g) (hs : 0 < s) (hz : 0 < z) :
    g / (p + g) * (s * (p + g) + z * g) = s * g + g / (p + g) * z * g := by
  field_simp

/-- With a rigid uniform countercharge, the micropotential relative to the metal is −(s + z)·p. Adding the potential drop from metal to countercharge gives s·g + z·(g − p). -/
theorem micropotential_with_rigid_countercharge (p g s z : ℝ) (hp : 0 < p) (hg : 0 < g) (hs : 0 < s) (hz : 0 < z) :
    (-(s + z)) * p + s * (p + g) + z * g = s * g + z * (g - p) := by
  ring

/-- At fixed metal charge, the derivative of the potential drop, in units of k_BT/q, with respect to the logarithm of the ions' activity is 1/(g + 1/(v·t·(1 − t))). It is obtained as the ratio of the two derivatives with respect to the occupied fraction t. -/
theorem esin_markov_slope_at_fixed_metal_charge (g t v : ℝ) (hg : 0 < g) (ht : 0 < t) (hv : 0 < v)
    (hne : deriv (fun t ↦ log (t / (1 - t)) + g * v * t) t ≠ 0) (hne1 : 1 - t ≠ 0)
    (hne2 : g + 1 / (v * t * (1 - t)) ≠ 0) (hne3 : v * t * (1 - t) ≠ 0) :
    deriv (fun t ↦ v * t) t / deriv (fun t ↦ log (t / (1 - t)) + g * v * t) t = 1 / (g + 1 / (v * t * (1 - t))) := by
  have hder1 : HasDerivAt (fun t ↦ v * t) _ t :=
    (hasDerivAt_id' _).const_mul v
  have hder2 : HasDerivAt (fun t ↦ log (t / (1 - t)) + g * v * t) _ t :=
    (((hasDerivAt_id' _).fun_div ((hasDerivAt_id' _).const_sub 1) hne1).log (by positivity)).fun_add ((hasDerivAt_id' _).const_mul (g * v))
  rw [hder1.deriv, hder2.deriv]
  field_simp
  ring

end MicropotentialOfDiscreteAdsorbedIonsAnd
